import Mathlib

/-!
# Relaxed iteration for the stress-retarded oxidation rate of a silicon corner

Oxide grows on a convex silicon corner, modelled as a rigid cylinder covered by incompressible Newtonian oxide in radial flow with a free outer surface. The compressive interface stress is proportional to the growth rate v and raises the reaction barrier, so v = v₀·exp(−sv), with positive stress-free rate v₀ and positive constant s. With y = sv and x = sv₀ this reads y = x·exp(−y). The relaxed iteration for solving it is y ↦ (1−w)·y + w·x·exp(−y).

In the theorems, Ws > 0 is the solution y = W(x), W being the Lambert function, so x appears as Ws·exp(Ws); ws > 0 is the relaxation factor w; dl is the error y − Ws of an iterate. The potential Φ(y) = y²/2 + x·exp(−y) has its minimum at Ws, with curvature 1 + Ws.
-/

open Real

namespace RelaxedIterationForTheStressRetarded

/-- One step of the relaxed iteration takes an iterate with error dl, of any size, to one with error (1 − ws)·dl + ws·Ws·(exp(−dl) − 1). -/
theorem error_after_one_relaxed_step (Ws ws dl : ℝ) (hWs : 0 < Ws) (hws : 0 < ws) :
    (1 - ws) * (Ws + dl) + ws * Ws * exp Ws * exp (-(Ws + dl)) - Ws = (1 - ws) * dl + ws * Ws * (exp (-dl) - 1) := by
  simp only [Real.exp_add, Real.exp_sub, Real.exp_neg]
  field_simp
  ring

/-- The derivative of the relaxed iteration map with respect to y at the solution Ws is the multiplier λ = 1 − ws·(1 + Ws). -/
theorem iteration_map_derivative_at_solution (Ws ws : ℝ) (hWs : 0 < Ws) (hws : 0 < ws) :
    deriv (fun y ↦ (1 - ws) * y + ws * Ws * exp Ws * exp (-y)) Ws = 1 - ws * (1 + Ws) := by
  have hder : HasDerivAt (fun y ↦ (1 - ws) * y + ws * Ws * exp Ws * exp (-y)) _ Ws :=
    ((hasDerivAt_id' _).const_mul (1 - ws)).fun_add ((hasDerivAt_id' _).fun_neg.exp.const_mul (ws * Ws * exp Ws))
  rw [hder.deriv]
  simp only [Real.exp_add, Real.exp_sub, Real.exp_neg]
  field_simp
  ring

/-- For the relaxation factor 1/(1 + Ws), at which the multiplier vanishes, the expression for the error after one step reduces to Ws/(1 + Ws)·(exp(−dl) − 1 + dl). -/
theorem error_step_at_optimal_relaxation (Ws dl : ℝ) (hWs : 0 < Ws) :
    (1 - 1 / (1 + Ws)) * dl + 1 / (1 + Ws) * Ws * (exp (-dl) - 1) = Ws / (1 + Ws) * (exp (-dl) - 1 + dl) := by
  field_simp
  ring

/-- With curvature κ = 1 + Ws, the expression Q = 1 − ws·κ·(2 − ws·κ), which is the limiting ratio of successive heights of Φ above its minimum, equals the square of the multiplier λ = 1 − ws·κ. -/
theorem potential_height_factor_eq_multiplier_sq (Ws ws : ℝ) (hWs : 0 < Ws) (hws : 0 < ws) :
    1 - ws * (1 + Ws) * (2 - ws * (1 + Ws)) = (1 - ws * (1 + Ws)) ^ 2 := by
  ring

end RelaxedIterationForTheStressRetarded
